import Mathlib

/-!
# Electron collection from a field-free layer with a recombining back surface

Electrons diffuse with diffusion coefficient Dn through a field-free layer, without recombining in its bulk. Depth z runs from the back surface at 0 to the depletion edge at d. The back surface removes electrons at the rate Sv times the local electron density, per unit area; the depletion edge collects every electron that arrives.

In the steady state, electrons are created on the plane at depth q at the rate G per unit area. Their density is G(d − q)/(Dn + Sv·d)·(1 + Sv·z/Dn) between back surface and source, and G(1 + Sv·q/Dn)/(1 + Sv·d/Dn)·(d − z)/Dn between source and depletion edge.

In a hopping picture, the layer is cut into m equal slabs. For an electron in the slab at the back surface, s is the rate of capture by the surface divided by the rate of hopping inward.
-/

open Real

namespace ElectronCollectionFromAFieldFree

/-- The electron densities on the two sides of the source plane agree at the source depth q. -/
theorem density_continuous_at_source (q d Dn Sv G : ℝ) (hq : 0 < q) (hd : 0 < d) (hDn : 0 < Dn) (hSv : 0 < Sv) (hG : 0 < G) :
    G * (d - q) / (Dn + Sv * d) * (1 + Sv * q / Dn) = G * (1 + Sv * q / Dn) / (1 + Sv * d / Dn) * (d - q) / Dn := by
  field_simp

/-- For the density between back surface and source, the diffusion current toward the back surface equals the rate per unit area at which that surface removes electrons. -/
theorem diffusion_current_eq_surface_recombination (z q d Dn Sv G : ℝ) (hz : 0 < z) (hq : 0 < q) (hd : 0 < d) (hDn : 0 < Dn) (hSv : 0 < Sv)
    (hG : 0 < G) :
    Dn * deriv (fun z ↦ G * (d - q) / (Dn + Sv * d) * (1 + Sv * z / Dn)) z = Sv * (G * (d - q) / (Dn + Sv * d) * (1 + Sv * 0 / Dn)) := by
  have hder : HasDerivAt (fun z ↦ G * (d - q) / (Dn + Sv * d) * (1 + Sv * z / Dn)) _ z :=
    ((((hasDerivAt_id' _).const_mul Sv).div_const Dn).const_add 1).const_mul (G * (d - q) / (Dn + Sv * d))
  rw [hder.deriv]
  field_simp
  ring

/-- The diffusion current toward the back surface, from the density on that side of the source, and the current toward the depletion edge, from the density on the other side, add up to the creation rate G. -/
theorem sum_of_diffusion_currents_eq_creation_rate (z q d Dn Sv G : ℝ) (hz : 0 < z) (hq : 0 < q) (hd : 0 < d) (hDn : 0 < Dn) (hSv : 0 < Sv)
    (hG : 0 < G) :
    Dn * deriv (fun z ↦ G * (d - q) / (Dn + Sv * d) * (1 + Sv * z / Dn)) z - Dn * deriv (fun z ↦ G * (1 + Sv * q / Dn) / (1 + Sv * d / Dn) * (d - z) / Dn) z = G := by
  have hder1 : HasDerivAt (fun z ↦ G * (d - q) / (Dn + Sv * d) * (1 + Sv * z / Dn)) _ z :=
    ((((hasDerivAt_id' _).const_mul Sv).div_const Dn).const_add 1).const_mul (G * (d - q) / (Dn + Sv * d))
  have hder2 : HasDerivAt (fun z ↦ G * (1 + Sv * q / Dn) / (1 + Sv * d / Dn) * (d - z) / Dn) _ z :=
    (((hasDerivAt_id' _).const_sub d).const_mul (G * (1 + Sv * q / Dn) / (1 + Sv * d / Dn))).div_const Dn
  rw [hder1.deriv, hder2.deriv]
  field_simp
  ring

/-- If capture by the surface and escape to the depletion edge occur in the ratio s to 1/m, the share of escapes is 1/(1 + m·s). -/
theorem escape_share_from_outcome_ratio (s m : ℝ) (hs : 0 < s) (hm : 0 < m) :
    1 / m / (s + 1 / m) = 1 / (1 + m * s) := by
  field_simp
  ring

end ElectronCollectionFromAFieldFree
